import Mathlib

/-!
# Density-ratio weights and feature shifts across an etch chamber clean

Wafers processed before an etch chamber clean (source) are reweighted to represent wafers processed after it (target). Their emission-spectrum features are taken as normally distributed, with different means and the same known covariance. The weight is the target density divided by the source density.

For a single feature, x is its value measured from the source mean in units of the shared standard deviation, d is the target mean minus the source mean in the same units, and g is the power to which the weight is raised. The logarithm of the weight is then d·x − d²/2.

For two features, u and v are the mean shifts (target minus source) of the first and second feature, each divided by that feature's standard deviation, and r is the correlation between the features.
-/

open Real

namespace DensityRatioWeightsAndFeatureShifts

/-- The exponent of the source density times the g-th power of the weight equals the exponent of a unit-variance normal density centred at g·d, plus the constant g(g − 1)d²/2. -/
theorem weighted_source_exponent_complete_square (x d g : ℝ) (hd : 0 < d) (hg : 0 < g) :
    (-x ^ 2) / 2 + g * (d * x - d ^ 2 / 2) = (-(x - g * d) ^ 2) / 2 + g * (g - 1) * d ^ 2 / 2 := by
  ring

/-- The squared Mahalanobis distance for two correlated features, minus the squared distance u² of the first feature alone, equals (v − r·u)²/(1 − r²). -/
theorem sq_mahalanobis_sub_first_feature_eq (u v r : ℝ) (hu : 0 < u) (hv : 0 < v) (hr : 0 < r) (hne : 1 - r ^ 2 ≠ 0) :
    (u ^ 2 - 2 * r * u * v + v ^ 2) / (1 - r ^ 2) - u ^ 2 = (v - r * u) ^ 2 / (1 - r ^ 2) := by
  field_simp
  ring

end DensityRatioWeightsAndFeatureShifts
